import Mathlib

/-!
# Circular states of a one-electron ion: size, width and radiative decay

One nonrelativistic electron moves about a fixed point nucleus, without applied fields. Its circular states, with l = |m| = n − 1, decay from n to n − 1 by spontaneous electric dipole emission, treated by the golden rule. Units are atomic; α is the fine-structure constant.

Zs is the nuclear charge, n the principal quantum number (here a positive real), and r the distance from the nucleus. The radial function is proportional to r^(n−1) exp(−kap·r). The decay constants are kap = Zs/n for state n and kap1 = Zs/(n − 1) for state n − 1. wn is the photon's angular frequency, and qn is the factor whose power 2n + 1 enters the squared dipole matrix element.

The moments ⟨r⟩ = n(n + ½)/Zs and ⟨r²⟩ = n²(n + ½)(n + 1)/Zs², the energies −Zs²/(2n²) and the rate formula are taken as given.
-/

open Real

namespace CircularStatesOfAOneElectron

/-- The logarithm of the radial probability density, which is 2n ln r − 2·Zs·r/n up to a constant, has zero derivative with respect to r at r = n²/Zs. -/
theorem log_radial_probability_stationary_at_ring_radius (Zs n : ℝ) (hZs : 0 < Zs) (hn : 0 < n) :
    deriv (fun r ↦ 2 * n * log r - 2 * Zs * r / n) (n ^ 2 / Zs) = 0 := by
  have hder : HasDerivAt (fun r ↦ 2 * n * log r - 2 * Zs * r / n) _ (n ^ 2 / Zs) :=
    (((hasDerivAt_id' _).log (by positivity)).const_mul (2 * n)).fun_sub (((hasDerivAt_id' _).const_mul (2 * Zs)).div_const n)
  rw [hder.deriv]
  field_simp
  ring

/-- With the given moments of a circular state, the radial variance ⟨r²⟩ − ⟨r⟩² equals n²(2n + 1)/(4Zs²). -/
theorem radial_variance_from_moments (Zs n : ℝ) (hZs : 0 < Zs) (hn : 0 < n) :
    n ^ 2 * (n + 1 / 2) * (n + 1) / Zs ^ 2 - (n * (n + 1 / 2) / Zs) ^ 2 = n ^ 2 * (2 * n + 1) / (4 * Zs ^ 2) := by
  ring

/-- The radial variance divided by the squared mean radius equals 1/(2n + 1), whatever the nuclear charge. -/
theorem relative_radial_variance_independent_of_charge (Zs n : ℝ) (hZs : 0 < Zs) (hn : 0 < n) :
    n ^ 2 * (2 * n + 1) / (4 * Zs ^ 2) / (n * (n + 1 / 2) / Zs) ^ 2 = 1 / (2 * n + 1) := by
  field_simp
  ring

/-- The mean radii of the circular states n and n − 1, each multiplied by the nuclear charge, differ by 2n − ½. -/
theorem scaled_mean_radius_step_between_neighbouring_states (n : ℝ) (hn : 0 < n) :
    n * (n + 1 / 2) - (n - 1) * (n - 1 / 2) = 2 * n - 1 / 2 := by
  ring

/-- The variance along the quantisation axis, taken as n²(n + 1)/(2Zs²), divided by the radial variance equals (2n + 2)/(2n + 1). -/
theorem axial_to_radial_variance_ratio (Zs n : ℝ) (hZs : 0 < Zs) (hn : 0 < n) :
    n ^ 2 * (n + 1) / (2 * Zs ^ 2) / (n ^ 2 * (2 * n + 1) / (4 * Zs ^ 2)) = (2 * n + 2) / (2 * n + 1) := by
  field_simp
  ring

/-- The energy of level n minus that of level n − 1 equals the transition frequency wn = Zs²(2n − 1)/(2n²(n − 1)²). -/
theorem level_difference_eq_transition_frequency (Zs n wn : ℝ) (hZs : 0 < Zs) (hn : 0 < n) (hne : 2 * n ^ 2 * (n - 1) ^ 2 ≠ 0)
    (hne1 : 2 * (n - 1) ^ 2 ≠ 0)
    (ewn : wn = Zs ^ 2 * (2 * n - 1) / (2 * n ^ 2 * (n - 1) ^ 2)) :
    Zs ^ 2 / (2 * (n - 1) ^ 2) - Zs ^ 2 / (2 * n ^ 2) = wn := by
  subst ewn
  grind

/-- The product of wn and the mean radius equals Zs(4n² − 1)/(4n(n − 1)²). This product is the dipole parameter k⟨r⟩ divided by α, where k = α·wn is the photon's wave number. -/
theorem transition_frequency_times_mean_radius (Zs n wn : ℝ) (hZs : 0 < Zs) (hn : 0 < n) (hne : 2 * n ^ 2 * (n - 1) ^ 2 ≠ 0)
    (hne1 : 4 * n * (n - 1) ^ 2 ≠ 0)
    (ewn : wn = Zs ^ 2 * (2 * n - 1) / (2 * n ^ 2 * (n - 1) ^ 2)) :
    wn * n * (n + 1 / 2) / Zs = Zs * (4 * n ^ 2 - 1) / (4 * n * (n - 1) ^ 2) := by
  subst ewn
  field_simp
  ring

/-- For the radial decay constants of the circular states n and n − 1, the combination 4·kap·kap1/(kap + kap1)² equals qn = 4n(n − 1)/(2n − 1)², whatever the nuclear charge. -/
theorem dipole_factor_from_decay_constants (Zs n kap kap1 qn : ℝ) (hZs : 0 < Zs) (hn : 0 < n) (hne : n - 1 ≠ 0)
    (hne1 : (2 * n - 1) ^ 2 ≠ 0) (hne2 : (kap + kap1) ^ 2 ≠ 0) (ekap : kap = Zs / n)
    (ekap1 : kap1 = Zs / (n - 1)) (eqn : qn = 4 * n * (n - 1) / (2 * n - 1) ^ 2) :
    4 * kap * kap1 / (kap + kap1) ^ 2 = qn := by
  subst eqn ekap1 ekap
  field_simp
  ring

/-- The factor qn = 4n(n − 1)/(2n − 1)² of the squared dipole matrix element equals 1 − 1/(2n − 1)². -/
theorem dipole_factor_eq_one_sub_inverse_square (n qn : ℝ) (hn : 0 < n) (hne : (2 * n - 1) ^ 2 ≠ 0)
    (eqn : qn = 4 * n * (n - 1) / (2 * n - 1) ^ 2) :
    qn = 1 - 1 / (2 * n - 1) ^ 2 := by
  subst eqn
  grind

/-- The decay rate is 2α³Zs⁴/(3n⁵) times the factor n(n − ½)/(n − 1)² · qn^(2n). With qn^(2n) replaced by its Bernoulli estimate 1 − 2n/(2n − 1)², this factor equals 1 + (n(4n − 7) + 2)/(2(2n − 1)(n − 1)²). -/
theorem bernoulli_estimate_of_rate_factor_closed_form (n : ℝ) (hn : 0 < n) (hne : (n - 1) ^ 2 ≠ 0) (hne1 : (2 * n - 1) ^ 2 ≠ 0)
    (hne2 : 2 * (2 * n - 1) * (n - 1) ^ 2 ≠ 0) :
    n * (n - 1 / 2) / (n - 1) ^ 2 * (1 - 2 * n / (2 * n - 1) ^ 2) = 1 + (n * (4 * n - 7) + 2) / (2 * (2 * n - 1) * (n - 1) ^ 2) := by
  grind

/-- With the common factor α³ left out, the large-n frequency Zs²/n³ times the large-n rate 2Zs⁴/(3n⁵) equals Larmor's expression for the radiated power: 2/3 of the squared Coulomb acceleration Zs/r² at the radius r = n²/Zs. -/
theorem large_n_power_eq_larmor_expression (Zs n : ℝ) (hZs : 0 < Zs) (hn : 0 < n) :
    Zs ^ 2 / n ^ 3 * 2 * Zs ^ 4 / (3 * n ^ 5) = 2 / 3 * (Zs / (n ^ 2 / Zs) ^ 2) ^ 2 := by
  field_simp

end CircularStatesOfAOneElectron
